import Mathlib

/-!
# Diffusion of a dissolved metal to a spherical precipitate in silicon

A metal dissolved in silicon diffuses with constant diffusivity DD and is captured by spherical oxide precipitates of fixed radius rr. Capture is diffusion-limited: at a precipitate's surface the concentration is held at its equilibrium value, so the excess over that value vanishes there. The variable z is the distance from the centre of a precipitate, and all derivatives are taken with respect to z. The spherically symmetric diffusion modes vanishing at z = rr are sin(kk·(z − rr))/z, where kk is the radial wavenumber. The steady excess around a single precipitate, divided by the excess in its distant surroundings, is 1 − rr/z. By Fick's law, the inward current through a sphere of radius z is 4πz²·DD times the radial derivative of the excess. The quantities z, rr, kk and DD are all positive.
-/

open Real

namespace DiffusionOfADissolvedMetalTo

/-- The radial derivative of the mode sin(kk·(z − rr))/z, multiplied by z², equals kk·z·cos(kk·(z − rr)) − sin(kk·(z − rr)). -/
theorem radial_derivative_of_spherical_mode (z kk rr : ℝ) (hz : 0 < z) (hkk : 0 < kk) (hrr : 0 < rr) :
    z ^ 2 * deriv (fun z ↦ sin (kk * (z - rr)) / z) z = kk * z * cos (kk * (z - rr)) - sin (kk * (z - rr)) := by
  have hder : HasDerivAt (fun z ↦ sin (kk * (z - rr)) / z) _ z :=
    (((hasDerivAt_id' _).sub_const rr).const_mul kk).sin.fun_div (hasDerivAt_id' _) (by positivity)
  rw [hder.deriv]
  field_simp

/-- For the steady profile 1 − rr/z, the inward diffusion current through a sphere of radius z, per unit excess in the surroundings, equals 4π·rr·DD, independent of z. -/
theorem steady_inward_current_independent_of_distance (z rr DD : ℝ) (hz : 0 < z) (hrr : 0 < rr) (hDD : 0 < DD) :
    4 * π * z ^ 2 * DD * deriv (fun z ↦ 1 - rr / z) z = 4 * π * rr * DD := by
  have hder : HasDerivAt (fun z ↦ 1 - rr / z) _ z :=
    ((hasDerivAt_const _ rr).fun_div (hasDerivAt_id' _) (by positivity)).const_sub 1
  rw [hder.deriv]
  field_simp
  ring

end DiffusionOfADissolvedMetalTo
